import Mathlib

/-!
# Two-beam image of a line mask: contrast, duty and background amplitude

A thin line mask has in each period an opening of amplitude 1 and fractional width dd (the duty), and a background of amplitude −tt. With s = sin(π·dd)/π, its zeroth and first diffraction orders have amplitudes c₀ = dd−tt·(1−dd) and c₁ = (1+tt)·s, called ca and cb as variables. The field is scalar and the pupil symmetric. For each of two incoherent, symmetrically placed source points, only the zeroth and one first order pass, at opposite pupil positions. For c₀ > 0, the image, normalised to a clear mask, has its maximum I₊ = (c₀+c₁)² at the opening, minimum I₋ = (c₀−c₁)², and contrast V = (I₊−I₋)/(I₊+I₋). With h = 1−dd+s, unit contrast requires tt to equal t* = (dd−s)/h; both orders then equal c* = s/h. The variable y stands for π(1−dd) in the equation sin(y)/y = c₁/(1−c₀), which determines the duty.
-/

open Real

namespace TwoBeamImageOfALine

/-- For positive order amplitudes ca and cb, the contrast V of the two-beam image satisfies 1 − V = (cb − ca)²/(ca² + cb²). -/
theorem one_minus_contrast_eq (ca cb : ℝ) (hca : 0 < ca) (hcb : 0 < cb) (hne : (ca + cb) ^ 2 + (ca - cb) ^ 2 ≠ 0) :
    1 - ((ca + cb) ^ 2 - (ca - cb) ^ 2) / ((ca + cb) ^ 2 + (ca - cb) ^ 2) = (cb - ca) ^ 2 / (ca ^ 2 + cb ^ 2) := by
  field_simp
  ring

/-- For y > 0, the derivative of sin(y)/y is −(sin y − y cos y)/y². -/
theorem deriv_sin_div_self (y : ℝ) (hy : 0 < y) :
    deriv (fun y ↦ sin y / y) y = (-(sin y - y * cos y)) / y ^ 2 := by
  have hder : HasDerivAt (fun y ↦ sin y / y) _ y :=
    (hasDerivAt_id' _).sin.fun_div (hasDerivAt_id' _) (by positivity)
  rw [hder.deriv]
  ring

/-- For y > 0, the derivative of sin y − y cos y is y sin y. -/
theorem deriv_sin_sub_mul_cos (y : ℝ) (hy : 0 < y) :
    deriv (fun y ↦ sin y - y * cos y) y = y * sin y := by
  have hder : HasDerivAt (fun y ↦ sin y - y * cos y) _ y :=
    (hasDerivAt_id' _).sin.fun_sub ((hasDerivAt_id' _).fun_mul (hasDerivAt_id' _).cos)
  rw [hder.deriv]
  ring

/-- The difference between the amplitudes of the first and zeroth orders is c₁ − c₀ = (1 + tt)·h − 1. -/
theorem first_minus_zeroth_order_eq (dd tt : ℝ) (hdd : 0 < dd) (htt : 0 < tt) :
    (1 + tt) * sin (π * dd) / π - (dd - tt * (1 - dd)) = (1 + tt) * (1 - dd + sin (π * dd) / π) - 1 := by
  ring

/-- For h ≠ 0, the excess of tt over its unit-contrast value at the same duty is tt − t* = (c₁ − c₀)/h. -/
theorem excess_background_eq_order_difference_div (dd tt : ℝ) (hdd : 0 < dd) (htt : 0 < tt) (hne : 1 - dd + sin (π * dd) / π ≠ 0) :
    tt - (dd - sin (π * dd) / π) / (1 - dd + sin (π * dd) / π) = ((1 + tt) * sin (π * dd) / π - (dd - tt * (1 - dd))) / (1 - dd + sin (π * dd) / π) := by
  grind

/-- For h ≠ 0, the unit-contrast value t* of tt has the derivative (1 − cos(π·dd))/h² with respect to the duty dd. -/
theorem deriv_unit_contrast_background (dd : ℝ) (hdd : 0 < dd) (hne : 1 - dd + sin (π * dd) / π ≠ 0)
    (hne1 : (1 - dd + sin (π * dd) / π) ^ 2 ≠ 0) :
    deriv (fun dd ↦ (dd - sin (π * dd) / π) / (1 - dd + sin (π * dd) / π)) dd = (1 - cos (π * dd)) / (1 - dd + sin (π * dd) / π) ^ 2 := by
  have hder : HasDerivAt (fun dd ↦ (dd - sin (π * dd) / π) / (1 - dd + sin (π * dd) / π)) _ dd :=
    ((hasDerivAt_id' _).fun_sub (((hasDerivAt_id' _).const_mul π).sin.div_const π)).fun_div (((hasDerivAt_id' _).const_sub 1).fun_add (((hasDerivAt_id' _).const_mul π).sin.div_const π)) hne
  rw [hder.deriv]
  field_simp
  ring

/-- For h ≠ 0, the common amplitude c* = s/h of the two orders at unit contrast has the derivative (s + (1 − dd)·cos(π·dd))/h² with respect to the duty dd. -/
theorem deriv_unit_contrast_order_amplitude (dd : ℝ) (hdd : 0 < dd) (hne : 1 - dd + sin (π * dd) / π ≠ 0)
    (hne1 : (1 - dd + sin (π * dd) / π) ^ 2 ≠ 0) :
    deriv (fun dd ↦ sin (π * dd) / π / (1 - dd + sin (π * dd) / π)) dd = (sin (π * dd) / π + (1 - dd) * cos (π * dd)) / (1 - dd + sin (π * dd) / π) ^ 2 := by
  have hder : HasDerivAt (fun dd ↦ sin (π * dd) / π / (1 - dd + sin (π * dd) / π)) _ dd :=
    (((hasDerivAt_id' _).const_mul π).sin.div_const π).fun_div (((hasDerivAt_id' _).const_sub 1).fun_add (((hasDerivAt_id' _).const_mul π).sin.div_const π)) hne
  rw [hder.deriv]
  field_simp
  ring

end TwoBeamImageOfALine
